import Mathlib

/-!
# Steady chlorine etching of a model metal: coverage, rate and the volcano in binding energy

Chlorine etches a model metal with equivalent, independent sites. The occupied fraction θ obeys dθ/dt = k₁(1−θ) − k₂θ, with rate constants k₁ for adsorption and k₂ for removal as volatile dichloride. The steady etch rate per site is r = k₂θ. Both constants follow Arrhenius laws with barriers c₁+aE and c₂−bE respectively and E-independent prefactors, where E is the chlorine binding energy (negative if bound). The volcano r(E) peaks at θ = a/(a+b). In a variant, adsorption needs a second free site and proceeds at k₁(1−θ)².

In the theorems, al and be are the positive coefficients a and b, and x is the change in E divided by k_BT, positive for weaker binding. The symbols u and w are k₁ and k₂ (taken at x = 0 where x appears), except that u is k₁/k₂ in the second-site variant.
-/

open Real

namespace SteadyChlorineEtchingOfAModel

/-- At the coverage θ = k₁/(k₁+k₂), the adsorption rate k₁(1−θ) equals the removal rate k₂θ. -/
theorem adsorption_balances_removal_at_steady_coverage (u w : ℝ) (hu : 0 < u) (hw : 0 < w) :
    u * (1 - u / (u + w)) = w * u / (u + w) := by
  field_simp
  ring

/-- The steady etch rate k₁k₂/(k₁+k₂) equals 1/(1/k₁ + 1/k₂). -/
theorem steady_rate_eq_inverse_sum_of_inverse_rate_constants (u w : ℝ) (hu : 0 < u) (hw : 0 < w) :
    w * u / (u + w) = 1 / (1 / u + 1 / w) := by
  field_simp
  ring

/-- With ln r = −ln(1/k₁ + 1/k₂), the sensitivity k₁ ∂(ln r)/∂k₁ at fixed k₂ equals the steady fraction of free sites, 1 − k₁/(k₁+k₂). -/
theorem rate_sensitivity_to_adsorption_eq_free_fraction (u w : ℝ) (hu : 0 < u) (hw : 0 < w) :
    u * deriv (fun u ↦ -log (1 / u + 1 / w)) u = 1 - u / (u + w) := by
  have hder : HasDerivAt (fun u ↦ -log (1 / u + 1 / w)) _ u :=
    ((((hasDerivAt_const _ 1).fun_div (hasDerivAt_id' _) (by positivity)).add_const (1 / w)).log (by positivity)).fun_neg
  rw [hder.deriv]
  field_simp
  ring

/-- With ln r = −ln(1/k₁ + 1/k₂), the sensitivity k₂ ∂(ln r)/∂k₂ at fixed k₁ equals the steady coverage k₁/(k₁+k₂). -/
theorem rate_sensitivity_to_removal_eq_coverage (u w : ℝ) (hu : 0 < u) (hw : 0 < w) :
    w * deriv (fun w ↦ -log (1 / u + 1 / w)) w = u / (u + w) := by
  have hder : HasDerivAt (fun w ↦ -log (1 / u + 1 / w)) _ w :=
    ((((hasDerivAt_const _ 1).fun_div (hasDerivAt_id' _) (by positivity)).const_add (1 / u)).log (by positivity)).fun_neg
  rw [hder.deriv]
  field_simp
  ring

/-- With k₁ = u·exp(−ax) and k₂ = w·exp(bx), the derivative of the steady coverage θ = k₁/(k₁+k₂) with respect to x is −(a+b)k₁k₂/(k₁+k₂)², that is, −(a+b)θ(1−θ). -/
theorem coverage_derivative_in_reduced_binding_energy (u w al be x : ℝ) (hu : 0 < u) (hw : 0 < w) (hal : 0 < al) (hbe : 0 < be) :
    deriv (fun x ↦ u * exp ((-al) * x) / (u * exp ((-al) * x) + w * exp (be * x))) x = (-(al + be)) * u * exp ((-al) * x) * w * exp (be * x) / (u * exp ((-al) * x) + w * exp (be * x)) ^ 2 := by
  have hder : HasDerivAt (fun x ↦ u * exp ((-al) * x) / (u * exp ((-al) * x) + w * exp (be * x))) _ x :=
    (((hasDerivAt_id' _).const_mul (-al)).exp.const_mul u).fun_div ((((hasDerivAt_id' _).const_mul (-al)).exp.const_mul u).fun_add (((hasDerivAt_id' _).const_mul be).exp.const_mul w)) (by positivity)
  rw [hder.deriv]
  ring

/-- When adsorption needs a second free site, the coverage θ = 2u/(1 + 2u + √(1+4u)), with u = k₁/k₂ > 0, satisfies the steady-state condition u(1−θ)² = θ. -/
theorem second_site_coverage_solves_steady_balance (u : ℝ) (hu : 0 < u) :
    u * (1 - 2 * u / (1 + 2 * u + √(1 + 4 * u))) ^ 2 = 2 * u / (1 + 2 * u + √(1 + 4 * u)) := by
  grind

/-- When adsorption needs a second free site, the steady-state ratio k₁/k₂ = θ/(1−θ)² takes the value a(a+2b)/(4b²) at the coverage θ = a/(a+2b). -/
theorem second_site_rate_constant_ratio_at_given_coverage (al be : ℝ) (hal : 0 < al) (hbe : 0 < be) (hne : (1 - al / (al + 2 * be)) ^ 2 ≠ 0) :
    al / (al + 2 * be) / (1 - al / (al + 2 * be)) ^ 2 = al * (al + 2 * be) / (4 * be ^ 2) := by
  field_simp
  ring

/-- For single-site adsorption with x measured from the volcano top, take the peak rate divided by the rate at x to be (b·exp(ax) + a·exp(−bx))/(a+b). Its value at −x minus its value at x equals 2[a·sinh(bx) − b·sinh(ax)]/(a+b). -/
theorem volcano_inverse_rate_asymmetry (al be x : ℝ) (hal : 0 < al) (hbe : 0 < be) :
    (be * exp ((-al) * x) + al * exp (be * x)) / (al + be) - (be * exp (al * x) + al * exp ((-be) * x)) / (al + be) = 2 * (al * sinh (be * x) - be * sinh (al * x)) / (al + be) := by
  simp only [Real.sinh_eq, Real.cosh_eq, Real.tanh_eq_sinh_div_cosh]
  field_simp
  ring

end SteadyChlorineEtchingOfAModel
